import Mathlib

/-!
# One-loop conductance of a granular metal film: barrier thickness and temperature

Normal-metal grains, each with z neighbours, are joined by identical tunnel junctions of capacitance C and large dimensionless conductance g. With ħ=k_B=1, the one-loop conductance at temperature T is taken as g(T) = g − (4/z)ln(T₀/T), where T₀ ∝ g/C. For one junction (z=2) it extrapolates to zero at E_C* = T₀exp(−g/2).

In the kernel identity, x is an imaginary-time difference, y is T, nu the level density per spin and tt the mean square tunnelling element. The level-summed Green function is G(x) = −π·nu·y/sin(πyx), and g = 8π²·nu²·tt.

In the barrier derivatives, y is the original barrier thickness, x the added thickness, k the tunnelling decay constant and gg the original g. We assume g = gg·exp(−2kx) and C ∝ 1/(y+x).

For the triangular lattice (z=6), x is T, y is T₀, gg is g, and the sheet conductance is √3·g(T)·e²/h.
-/

open Real

namespace OneLoopConductanceOfAGranular

/-- The second-order tunnelling kernel 2·tt·G(x)·G(−x) equals −(g/4)·T²/sin²(πTx), with g = 8π²·nu²·tt and T = y, wherever the sine is nonzero. -/
theorem tunnelling_kernel_from_green_functions (x y nu tt : ℝ) (hx : 0 < x) (hy : 0 < y) (hnu : 0 < nu) (htt : 0 < tt)
    (hne : sin (π * y * x) ≠ 0) (hne1 : sin ((-π) * y * x) ≠ 0)
    (hne2 : (sin (π * y * x)) ^ 2 ≠ 0) :
    2 * tt * ((-π) * nu * y / sin (π * y * x)) * ((-π) * nu * y / sin ((-π) * y * x)) = (-(8 * π ^ 2 * nu ^ 2 * tt / 4)) * y ^ 2 / (sin (π * y * x)) ^ 2 := by
  simp
  ring

/-- For the square film (z = 4), g(T) is gg·exp(−2kx) − ln[exp(−2kx)(1 + x/y)] up to a term independent of the added thickness x. Its derivative with respect to x at x = 0 is −[2k(gg − 1) + 1/y]. -/
theorem square_film_conductance_derivative_in_barrier_thickness (y k gg : ℝ) (hy : 0 < y) (hk : 0 < k) (hgg : 0 < gg) :
    deriv (fun x ↦ gg * exp ((-2) * k * x) - log (exp ((-2) * k * x) * (1 + x / y))) 0 = -(2 * k * (gg - 1) + 1 / y) := by
  have hder : HasDerivAt (fun x ↦ gg * exp ((-2) * k * x) - log (exp ((-2) * k * x) * (1 + x / y))) _ 0 :=
    (((hasDerivAt_id' _).const_mul ((-2) * k)).exp.const_mul gg).fun_sub ((((hasDerivAt_id' _).const_mul ((-2) * k)).exp.fun_mul (((hasDerivAt_id' _).div_const y).const_add 1)).log (by positivity))
  rw [hder.deriv]
  simp
  ring

/-- Up to a term independent of the added thickness x, ln E_C* is ln[exp(−2kx)(1 + x/y)] − gg·exp(−2kx)/2. Its derivative with respect to x at x = 0 is k(gg − 2) + 1/y. -/
theorem log_junction_scale_derivative_in_barrier_thickness (y k gg : ℝ) (hy : 0 < y) (hk : 0 < k) (hgg : 0 < gg) :
    deriv (fun x ↦ log (exp ((-2) * k * x) * (1 + x / y)) - gg * exp ((-2) * k * x) / 2) 0 = k * (gg - 2) + 1 / y := by
  have hder : HasDerivAt (fun x ↦ log (exp ((-2) * k * x) * (1 + x / y)) - gg * exp ((-2) * k * x) / 2) _ 0 :=
    ((((hasDerivAt_id' _).const_mul ((-2) * k)).exp.fun_mul (((hasDerivAt_id' _).div_const y).const_add 1)).log (by positivity)).fun_sub ((((hasDerivAt_id' _).const_mul ((-2) * k)).exp.const_mul gg).div_const 2)
  rw [hder.deriv]
  simp
  ring

/-- The one-loop sheet conductance of the triangular lattice, σ = √3·[g − (4/6)ln(T₀/T)] in units of e²/h, has the logarithmic slope T·dσ/dT = 2/√3. -/
theorem triangular_sheet_conductance_slope_in_log_temperature (x y gg : ℝ) (hx : 0 < x) (hy : 0 < y) (hgg : 0 < gg) :
    x * deriv (fun x ↦ √3 * (gg - 4 / 6 * log (y / x))) x = 2 / √3 := by
  have hder : HasDerivAt (fun x ↦ √3 * (gg - 4 / 6 * log (y / x))) _ x :=
    (((((hasDerivAt_const _ y).fun_div (hasDerivAt_id' _) (by positivity)).log (by positivity)).const_mul (4 / 6)).const_sub gg).const_mul (√3)
  rw [hder.deriv]
  field_simp
  rw [Real.sq_sqrt (by positivity)]
  ring

end OneLoopConductanceOfAGranular
